import Mathlib

/-!
# Growth of a ripple on the etch front of illuminated n-silicon

An etch front in backside-illuminated n-silicon advances at mean speed v. Holes reach it by quasi-steady diffusion (coefficient D) without recombination. The flux across the front is the surface transfer velocity sv times the local hole density; each hole removes a fixed silicon volume. The flat front receives flux jb. Depth z runs from the mean front (z = 0) to the back (z = L). A small-slope ripple of wavenumber k displaces the front to z = ε·cos(kx). For kL ≫ 1, it adds ε·amp1·exp(−kz)·cos(kx) to the hole density and grows as exp(sigma·t). The first-order expressions amp1 = −jb·sv/(D(sv + Dk)) and sigma = vk/(1 + Dk/sv) are taken as given. For finite thickness with fixed uniform flux at the back, the density correction varies as cosh(k(L − z)), and kap = k·tanh(kL) replaces k in the growth rate.
-/

open Real

namespace GrowthOfARippleOnThe

/-- The background density gradient jb/D and the correction coefficient amp1 add up to (jb/D)·Dk/(sv + Dk). This sum is the first-order change in hole density at the displaced front per unit displacement. -/
theorem surface_density_change_per_unit_displacement (k D sv jb amp1 : ℝ) (hk : 0 < k) (hD : 0 < D) (hsv : 0 < sv) (hjb : 0 < jb)
    (eamp1 : amp1 = (-jb) * sv / (D * (sv + D * k))) :
    jb / D + amp1 = jb / D * D * k / (sv + D * k) := by
  subst eamp1
  field_simp
  ring

/-- For the depth profile cosh(k(L − z)), minus its z-derivative divided by its value at the front z = 0 equals kap = k·tanh(kL). -/
theorem finite_thickness_log_derivative_at_front (k L kap : ℝ) (hk : 0 < k) (hL : 0 < L) (ekap : kap = k * tanh (k * L)) :
    (-deriv (fun z ↦ cosh (k * (L - z))) 0) / cosh (k * (L - 0)) = kap := by
  subst ekap
  have hder : HasDerivAt (fun z ↦ cosh (k * (L - z))) _ 0 :=
    (((hasDerivAt_id' _).const_sub L).const_mul k).cosh
  rw [hder.deriv]
  simp only [Real.sinh_eq, Real.cosh_eq, Real.tanh_eq_sinh_div_cosh]
  field_simp
  ring

/-- For the growth rate sigma = vk/(1 + Dk/sv), the depth v/sigma etched while the ripple grows by a factor e is the sum of the diffusion term 1/k and the surface transfer term D/sv. -/
theorem growth_depth_splits_into_diffusion_and_transfer_terms (k D sv v sigma : ℝ) (hk : 0 < k) (hD : 0 < D) (hsv : 0 < sv) (hv : 0 < v)
    (esigma : sigma = v * k / (1 + D * k / sv)) :
    v / sigma = 1 / k + D / sv := by
  subst esigma
  field_simp

/-- At fixed v, D and sv, the derivative of the growth rate vk/(1 + Dk/sv) with respect to the wavenumber k is v/(1 + Dk/sv)². -/
theorem growth_rate_derivative_in_wavenumber (k D sv v : ℝ) (hk : 0 < k) (hD : 0 < D) (hsv : 0 < sv) (hv : 0 < v) :
    deriv (fun k ↦ v * k / (1 + D * k / sv)) k = v / (1 + D * k / sv) ^ 2 := by
  have hder : HasDerivAt (fun k ↦ v * k / (1 + D * k / sv)) _ k :=
    ((hasDerivAt_id' _).const_mul v).fun_div ((((hasDerivAt_id' _).const_mul D).div_const sv).const_add 1) (by positivity)
  rw [hder.deriv]
  ring

end GrowthOfARippleOnThe
